import Mathlib

/-!
# Accidental coincidences of avalanche diodes: logarithmic response to rate, gate and temperature

N statistically independent avalanche diodes each fire at a stationary mean recorded rate rr. Every avalanche opens a logic pulse of width ww, the gate. Each diode's dead time exceeds ww and is independent of it. A trigger occurs when the number of pulses present rises to k, so the accidental trigger rate is k·C(N,k)·rr^k·ww^(k−1)·(1 − rr·ww)^(N−k), with C the binomial coefficient. The first two theorems take the case k = 3, N = 7 and omit the constant factor k·C(N,k), which does not affect logarithmic derivatives.

In the third theorem, x is the absolute temperature and a = E_a/k_B is the activation energy divided by Boltzmann's constant. The dark rate per diode is assumed proportional to exp(−a/x). For k = 2 and low occupancy (N·rr·ww ≪ 1), the accidental rate is proportional to its square.
-/

open Real

namespace AccidentalCoincidencesOfAvalancheDiodesLogarithmic

/-- For threshold 3 and seven diodes, with positive rr and ww and rr·ww ≠ 1, the logarithmic derivative of rr³·ww²·(1 − rr·ww)⁴ with respect to ln rr at fixed gate is 3 − 4·rr·ww/(1 − rr·ww). -/
theorem threefold_of_seven_log_response_to_diode_rate (rr ww : ℝ) (hrr : 0 < rr) (hww : 0 < ww) (hne : rr ^ 3 * ww ^ 2 * (1 - rr * ww) ^ 4 ≠ 0)
    (hne1 : 1 - rr * ww ≠ 0) :
    rr * deriv (fun rr ↦ rr ^ 3 * ww ^ 2 * (1 - rr * ww) ^ 4) rr / (rr ^ 3 * ww ^ 2 * (1 - rr * ww) ^ 4) = 3 - 4 * rr * ww / (1 - rr * ww) := by
  have hder : HasDerivAt (fun rr ↦ rr ^ 3 * ww ^ 2 * (1 - rr * ww) ^ 4) _ rr :=
    (((hasDerivAt_id' _).fun_pow 3).mul_const (ww ^ 2)).fun_mul ((((hasDerivAt_id' _).mul_const ww).const_sub 1).fun_pow 4)
  rw [hder.deriv]
  field_simp
  ring

/-- For threshold 3 and seven diodes, with positive rr and ww and rr·ww ≠ 1, the logarithmic derivative of rr³·ww²·(1 − rr·ww)⁴ with respect to ln ww at fixed diode rate is 2 − 4·rr·ww/(1 − rr·ww). -/
theorem threefold_of_seven_log_response_to_gate_width (rr ww : ℝ) (hrr : 0 < rr) (hww : 0 < ww) (hne : rr ^ 3 * ww ^ 2 * (1 - rr * ww) ^ 4 ≠ 0)
    (hne1 : 1 - rr * ww ≠ 0) :
    ww * deriv (fun ww ↦ rr ^ 3 * ww ^ 2 * (1 - rr * ww) ^ 4) ww / (rr ^ 3 * ww ^ 2 * (1 - rr * ww) ^ 4) = 2 - 4 * rr * ww / (1 - rr * ww) := by
  have hder : HasDerivAt (fun ww ↦ rr ^ 3 * ww ^ 2 * (1 - rr * ww) ^ 4) _ ww :=
    (((hasDerivAt_id' _).fun_pow 2).const_mul (rr ^ 3)).fun_mul ((((hasDerivAt_id' _).const_mul rr).const_sub 1).fun_pow 4)
  rw [hder.deriv]
  grind

/-- For positive x and a, the logarithm of the squared Arrhenius factor exp(−a/x)² has derivative 2a/x² with respect to the temperature x. -/
theorem squared_arrhenius_factor_log_slope_in_temperature (x a : ℝ) (hx : 0 < x) (ha : 0 < a) :
    deriv (fun x ↦ log ((exp ((-a) / x)) ^ 2)) x = 2 * a / x ^ 2 := by
  have hder : HasDerivAt (fun x ↦ log ((exp ((-a) / x)) ^ 2)) _ x :=
    (((hasDerivAt_const _ (-a)).fun_div (hasDerivAt_id' _) (by positivity)).exp.fun_pow 2).log (by positivity)
  rw [hder.deriv]
  field_simp
  ring

end AccidentalCoincidencesOfAvalancheDiodesLogarithmic
